import Mathlib

/-!
# Zero-skew merging point of two clock subtrees

Two RC subtrees a and b have total capacitances Ca, Cb and Elmore delays ta, tb from their inputs to each of their sinks. A uniform wire of length ls, with resistance rs and capacitance cs per unit length, joins the inputs. The network is linear, with all capacitances to ground and no inductance or leakage. The clock enters at a tap, with arms of length y·ls to a and (1 − y)·ls to b. The tap-to-sink Elmore delays are taken as

da = ta + rs·y·ls·(Ca + cs·y·ls/2),
db = tb + rs·(1 − y)·ls·(Cb + cs·(1 − y)·ls/2).

The zero-skew tap fraction is

xs = [tb − ta + rs·ls·(Cb + cs·ls/2)]/[rs·ls·(cs·ls + Ca + Cb)].

Ta and Tb are the two distinct time constants of a single branch (arm plus subtree) modelled with two nodes, and w is time.
-/

open Real

namespace ZeroSkewMergingPointOfTwo

/-- The unit-step response of a branch, 1 − [Ta·exp(−w/Ta) − Tb·exp(−w/Tb)]/(Ta − Tb), has zero slope at time w = 0, stated as 1 plus this slope being 1. -/
theorem step_response_initial_slope_zero (Ta Tb : ℝ) (hTa : 0 < Ta) (hTb : 0 < Tb) (hne : Ta - Tb ≠ 0) :
    1 + deriv (fun w ↦ 1 - (Ta * exp ((-w) / Ta) - Tb * exp ((-w) / Tb)) / (Ta - Tb)) 0 = 1 := by
  have hder : HasDerivAt (fun w ↦ 1 - (Ta * exp ((-w) / Ta) - Tb * exp ((-w) / Tb)) / (Ta - Tb)) _ 0 :=
    (((((hasDerivAt_id' _).fun_neg.div_const Ta).exp.const_mul Ta).fun_sub (((hasDerivAt_id' _).fun_neg.div_const Tb).exp.const_mul Tb)).div_const (Ta - Tb)).const_sub 1
  rw [hder.deriv]
  field_simp
  ring

/-- The difference da − db of the two Elmore delays equals rs·ls·(cs·ls + Ca + Cb) times the offset y − xs of the tap fraction from the zero-skew fraction. -/
theorem skew_linear_in_tap_position (rs cs ls Ca Cb ta tb y da db xs : ℝ) (hrs : 0 < rs) (hcs : 0 < cs) (hls : 0 < ls)
    (hCa : 0 < Ca) (hCb : 0 < Cb) (hta : 0 < ta) (htb : 0 < tb) (hy : 0 < y)
    (eda : da = ta + rs * y * ls * (Ca + cs * y * ls / 2))
    (edb : db = tb + rs * (1 - y) * ls * (Cb + cs * (1 - y) * ls / 2))
    (exs : xs = (tb - ta + rs * ls * (Cb + cs * ls / 2)) / (rs * ls * (cs * ls + Ca + Cb))) :
    da - db = rs * ls * (cs * ls + Ca + Cb) * (y - xs) := by
  subst exs edb eda
  field_simp
  ring

/-- At the tap fraction xs, the expressions for the Elmore delays to the sinks of the two subtrees are equal. -/
theorem delays_equal_at_zero_skew_fraction (rs cs ls Ca Cb ta tb xs : ℝ) (hrs : 0 < rs) (hcs : 0 < cs) (hls : 0 < ls) (hCa : 0 < Ca)
    (hCb : 0 < Cb) (hta : 0 < ta) (htb : 0 < tb)
    (exs : xs = (tb - ta + rs * ls * (Cb + cs * ls / 2)) / (rs * ls * (cs * ls + Ca + Cb))) :
    ta + rs * xs * ls * (Ca + cs * xs * ls / 2) = tb + rs * (1 - xs) * ls * (Cb + cs * (1 - xs) * ls / 2) := by
  subst exs
  field_simp
  ring

/-- When the delay of subtree b exceeds ta by rs·ls·(Ca + cs·ls/2), the zero-skew fraction is 1, which puts the tap at the input of subtree b. -/
theorem zero_skew_fraction_one_at_limiting_mismatch (rs cs ls Ca Cb ta : ℝ) (hrs : 0 < rs) (hcs : 0 < cs) (hls : 0 < ls) (hCa : 0 < Ca)
    (hCb : 0 < Cb) (hta : 0 < ta) :
    (ta + rs * ls * (Ca + cs * ls / 2) - ta + rs * ls * (Cb + cs * ls / 2)) / (rs * ls * (cs * ls + Ca + Cb)) = 1 := by
  field_simp
  ring

/-- When the delay of subtree a exceeds tb by rs·ls·(Cb + cs·ls/2), one minus the zero-skew fraction is 1. The arm to b is then the whole wire, and the tap is at the input of subtree a. -/
theorem zero_skew_fraction_zero_at_opposite_limiting_mismatch (rs cs ls Ca Cb tb : ℝ) (hrs : 0 < rs) (hcs : 0 < cs) (hls : 0 < ls) (hCa : 0 < Ca)
    (hCb : 0 < Cb) (htb : 0 < tb) :
    1 - (tb - (tb + rs * ls * (Cb + cs * ls / 2)) + rs * ls * (Cb + cs * ls / 2)) / (rs * ls * (cs * ls + Ca + Cb)) = 1 := by
  ring

/-- When both subtrees have capacitance Ca, the zero-skew fraction is 1/2 + (tb − ta)/[rs·ls·(cs·ls + 2·Ca)]. -/
theorem zero_skew_fraction_for_equal_loads (rs cs ls Ca ta tb : ℝ) (hrs : 0 < rs) (hcs : 0 < cs) (hls : 0 < ls) (hCa : 0 < Ca)
    (hta : 0 < ta) (htb : 0 < tb) :
    (tb - ta + rs * ls * (Ca + cs * ls / 2)) / (rs * ls * (cs * ls + Ca + Ca)) = 1 / 2 + (tb - ta) / (rs * ls * (cs * ls + 2 * Ca)) := by
  field_simp
  ring

end ZeroSkewMergingPointOfTwo
